import Mathlib

/-!
# Silicon DX donors in AlN: net capture rate and the neutral fraction

Silicon in AlN is modelled as independent donors in states d⁺, d⁰ and DX⁻, of total density N_D, in a uniform, neutral layer without other charges except non-degenerate conduction electrons of density nn. Np and Nm are the densities of d⁺ and DX⁻; Nq is the quasi-static density of d⁰. The steps d⁺ + e⁻ ⇌ d⁰ and d⁰ + e⁻ ⇌ DX⁻ have capture coefficients cA, cB and emission rates eA, eB, respectively. Rnet is the net rate per volume of d⁺ + 2e⁻ → DX⁻.

In equilibrium at temperature T, x = nn/n₀, where n₀ is the electron density with the Fermi level at the (+/−) transition level, and kap = exp(U/2kT), where U is the (0/−) level minus the (+/0) level and k is Boltzmann's constant. The populations of d⁺, d⁰, DX⁻ are then as 1 : kap·x : x².
-/

open Real

namespace SiliconDxDonorsInAlnNet

/-- With the quasi-static neutral density Nq = (cA·nn·Np + eB·Nm)/(eA + cB·nn), capture minus emission in the step d⁺ + e⁻ ⇌ d⁰ equals the two-electron rate Rnet = (cA·cB·nn²·Np − eA·eB·Nm)/(eA + cB·nn). -/
theorem first_step_net_capture_eq_two_electron_rate (cA cB eA eB nn Np Nm Nq Rnet : ℝ) (hcA : 0 < cA) (hcB : 0 < cB) (heA : 0 < eA)
    (heB : 0 < eB) (hnn : 0 < nn) (hNp : 0 < Np) (hNm : 0 < Nm)
    (eNq : Nq = (cA * nn * Np + eB * Nm) / (eA + cB * nn))
    (eRnet : Rnet = (cA * cB * nn ^ 2 * Np - eA * eB * Nm) / (eA + cB * nn)) :
    cA * nn * Np - eA * Nq = Rnet := by
  subst eRnet eNq
  field_simp
  ring

/-- With the same quasi-static neutral density Nq, capture minus emission in the step d⁰ + e⁻ ⇌ DX⁻ also equals the two-electron rate Rnet. -/
theorem second_step_net_capture_eq_two_electron_rate (cA cB eA eB nn Np Nm Nq Rnet : ℝ) (hcA : 0 < cA) (hcB : 0 < cB) (heA : 0 < eA)
    (heB : 0 < eB) (hnn : 0 < nn) (hNp : 0 < Np) (hNm : 0 < Nm)
    (eNq : Nq = (cA * nn * Np + eB * Nm) / (eA + cB * nn))
    (eRnet : Rnet = (cA * cB * nn ^ 2 * Np - eA * eB * Nm) / (eA + cB * nn)) :
    cB * nn * Nq - eB * Nm = Rnet := by
  subst eRnet eNq
  field_simp
  ring

/-- The three-state expression for the number of conduction electrons per donor, (1 − x²)/(1 + kap·x + x²), multiplied by 1 + x², equals (1 − f)(1 − x²), where f = kap·x/(1 + kap·x + x²) is the fraction of neutral donors. -/
theorem electrons_per_donor_in_terms_of_neutral_fraction (x kap : ℝ) (hx : 0 < x) (hkap : 0 < kap) :
    (1 - x ^ 2) / (1 + kap * x + x ^ 2) * (1 + x ^ 2) = (1 - kap * x / (1 + kap * x + x ^ 2)) * (1 - x ^ 2) := by
  field_simp
  ring

end SiliconDxDonorsInAlnNet
